import Mathlib

/-!
# Salpeter equation for S states: the order-a⁴ energy and a momentum crossover

Two Dirac particles of masses m and M, as in muonium, are bound in the Salpeter equation by the instantaneous Coulomb kernel −a/r (ħ = c = 1, weak coupling a). The reduced mass is mu = mM/(m+M), eta = mM/(m+M)², and n is the principal quantum number of an S state.

The following expressions are taken as given. The order-a⁴ energy E4sym is the kinetic correction −⟨p⁴⟩(1/m³ + 1/M³)/8 plus the contact term (πa/2)|ψ(0)|²(1/m² + 1/M²), where the Schrödinger function ψ gives ⟨p⁴⟩ = (mu·a)⁴(8n−3)/n⁴ and |ψ(0)|² = (mu·a)³/(πn³). At order a⁵, intermediate states with both particles at negative energy contribute −2a²|ψ(0)|² ∫₀^∞ j dp, with p the loop momentum. For m ≪ M, the leading form of j is p²/(8m²M³) when p ≪ m, and the plateau 1/(4M³) when m ≪ p ≪ M.
-/

open Real

namespace SalpeterEquationForSStatesThe

/-- For an nS state, the kinetic correction and the contact term add up to mu·a⁴·[3(1 − 3·eta)/(8n⁴) − (1 − 4·eta)/(2n³)]. -/
theorem order_a4_energy_in_terms_of_mu_and_eta (m M a n mu E4sym eta : ℝ) (hm : 0 < m) (hM : 0 < M) (ha : 0 < a) (hn : 0 < n)
    (emu : mu = m * M / (m + M))
    (eE4sym : E4sym = (-(mu * a) ^ 4) * (8 * n - 3) / n ^ 4 / 8 * (1 / m ^ 3 + 1 / M ^ 3) + π * a / 2 * (mu * a) ^ 3 / (π * n ^ 3) * (1 / m ^ 2 + 1 / M ^ 2))
    (eeta : eta = m * M / (m + M) ^ 2) :
    E4sym = mu * a ^ 4 * (3 * (1 - 3 * eta) / (8 * n ^ 4) - (1 - 4 * eta) / (2 * n ^ 3)) := by
  subst eeta eE4sym emu
  field_simp
  ring

/-- At loop momentum p = √2·m, the low-momentum form p²/(8m²M³) of the integrand j equals its plateau form 1/(4M³). -/
theorem low_momentum_asymptote_meets_plateau_at_sqrt_two_m (m M : ℝ) (hm : 0 < m) (hM : 0 < M) :
    (√2 * m) ^ 2 / (8 * m ^ 2 * M ^ 3) = 1 / (4 * M ^ 3) := by
  field_simp
  rw [Real.sq_sqrt (by positivity)]
  ring

end SalpeterEquationForSStatesThe
